import Mathlib

/-!
# Hellmann–Feynman force and Mermin free energy of a two-level crossing

A classical ion at position xs carries along a model electronic system: two uncoupled spin orbitals with energies +gs·xs and −gs·xs, where gs > 0. They share one electron on average, with occupations f and 1 − f respectively. The electronic temperature Tₑ is fixed, and th = k_B·Tₑ > 0. With electronic energy E = gs·xs·(2f − 1) and entropy S, Mermin's free energy is

A = E − TₑS = E + 2·th·[f ln f + (1 − f) ln(1 − f)].

The Hellmann–Feynman force on the ion is −gs·(2f − 1). With the dimensionless position us = gs·xs/(2·th), the occupation that makes A stationary is f0 = (1 − tanh us)/2, and the corresponding free energy is A₀ = −2·th·ln(2 cosh us). These expressions for f0 and A₀ are taken as given.
-/

open Real

namespace HellmannFeynmanForceAndMerminFree

/-- At fixed occupation f, the derivative of the free energy A with respect to the position xs is gs·(2f − 1), the negative of the Hellmann–Feynman force. -/
theorem free_energy_position_derivative_at_fixed_occupation (xs gs th f : ℝ) (hgs : 0 < gs) (hth : 0 < th) (hf : 0 < f) :
    deriv (fun xs ↦ gs * xs * (2 * f - 1) + 2 * th * (f * log f + (1 - f) * log (1 - f))) xs = gs * (2 * f - 1) := by
  have hder : HasDerivAt (fun xs ↦ gs * xs * (2 * f - 1) + 2 * th * (f * log f + (1 - f) * log (1 - f))) _ xs :=
    (((hasDerivAt_id' _).const_mul gs).mul_const (2 * f - 1)).add_const (2 * th * (f * log f + (1 - f) * log (1 - f)))
  rw [hder.deriv]
  ring

/-- The negative derivative of A₀ with respect to the position xs equals −gs·(2·f0 − 1), the Hellmann–Feynman force at the stationary occupation f0. -/
theorem stationary_free_energy_gives_hellmann_feynman_force (xs gs th us f0 : ℝ) (hgs : 0 < gs) (hth : 0 < th) (eus : us = gs * xs / (2 * th))
    (ef0 : f0 = (1 - tanh us) / 2) :
    -deriv (fun xs ↦ (-2) * th * log (2 * cosh (gs * xs / (2 * th)))) xs = (-gs) * (2 * f0 - 1) := by
  subst ef0 eus
  have hder : HasDerivAt (fun xs ↦ (-2) * th * log (2 * cosh (gs * xs / (2 * th)))) _ xs :=
    (((((hasDerivAt_id' _).const_mul gs).div_const (2 * th)).cosh.const_mul 2).log (by positivity)).const_mul ((-2) * th)
  rw [hder.deriv]
  simp only [Real.sinh_eq, Real.cosh_eq, Real.tanh_eq_sinh_div_cosh]
  field_simp
  ring

/-- At the level crossing xs = 0, with the stationary occupation, the entropy term TₑS = E − A₀ equals 2·th·ln 2. -/
theorem entropy_term_at_crossing (gs th : ℝ) (hgs : 0 < gs) (hth : 0 < th) :
    gs * 0 * (2 * ((1 - tanh (gs * 0 / (2 * th))) / 2) - 1) - (-2) * th * log (2 * cosh (gs * 0 / (2 * th))) = 2 * th * log 2 := by
  norm_num

end HellmannFeynmanForceAndMerminFree
